import Mathlib

/-!
# Disordered Weyl node: crossover scale and weak-disorder density of states

A Weyl node with energies ±ak (a is ħ times the velocity, k the wavenumber) and wavenumber cutoff K sits in a random scalar potential with zero mean and correlator g δ(r−r′). The disorder strength relative to threshold is u = gK/(2π²a²), and y = |1−u| with u ≠ 1.

In the self-consistent Born approximation, let ζ be the energy minus the self-energy, divided by aK. For small |ζ|, the energy divided by aK is taken as (1−u)ζ − (iπu/2)ζ², whose two terms have magnitudes y|ζ| and (πu/2)|ζ|².

En > 0 is the energy measured from the node. To leading order in weak disorder, the level broadening (minus the imaginary part of the retarded self-energy) is Γ = (π/2)u En²/(aK), and the density of states per node is 2Γ/(πg).
-/

open Real

namespace DisorderedWeylNodeCrossoverScaleAnd

/-- At |ζ| = 2y/(πu), the magnitude y|ζ| of the linear term is (2/π)y²/u. -/
theorem linear_term_at_crossover (u y : ℝ) (hu : 0 < u) (hy : 0 < y) :
    y * (2 * y / (π * u)) = 2 / π * y ^ 2 / u := by
  ring

/-- At |ζ| = 2y/(πu), the magnitude (πu/2)|ζ|² of the quadratic term is (2/π)y²/u. -/
theorem quadratic_term_at_crossover (u y : ℝ) (hu : 0 < u) (hy : 0 < y) :
    π * u / 2 * (2 * y / (π * u)) ^ 2 = 2 / π * y ^ 2 / u := by
  field_simp

/-- The density of states 2Γ/(πg), with the leading weak-disorder broadening Γ, equals the derivative with respect to En of (En/a)³/(6π²), the number of states per volume between the node and En in the clean cone. -/
theorem weak_disorder_dos_eq_deriv_clean_state_count (K a g En : ℝ) (hK : 0 < K) (ha : 0 < a) (hg : 0 < g) (hEn : 0 < En) :
    2 / (π * g) * π / 2 * (g * K / (2 * π ^ 2 * a ^ 2)) * En ^ 2 / (a * K) = deriv (fun En ↦ (En / a) ^ 3 / (6 * π ^ 2)) En := by
  have hder : HasDerivAt (fun En ↦ (En / a) ^ 3 / (6 * π ^ 2)) _ En :=
    (((hasDerivAt_id' _).div_const a).fun_pow 3).div_const (6 * π ^ 2)
  rw [hder.deriv]
  grind

end DisorderedWeylNodeCrossoverScaleAnd
